import Mathlib

/-!
# Baule critical energy for trapping a molecule at a surface

A molecule of mass ms collides classically, head-on and elastically with a free surface atom of mass ms/q, initially at rest; q is the molecule-to-atom mass ratio, physically below 1. The molecule arrives with kinetic energy En, enters a fixed well of depth Dw that does not act on the atom, and reaches the atom with speed v, where ½·ms·v² = En + Dw. It is trapped if its kinetic plus potential energy, zero at rest outside the well, becomes negative. The Baule critical energy is 4·q·Dw/(1−q)². Velocities count positive into the solid; u and w are those of molecule and atom before a later collision. For a soft repulsion proportional to exp(−s/a) at separation s, a is the decay length, v the approach speed and t the time from closest approach.
-/

open Real

namespace BauleCriticalEnergyForTrappingA

/-- The molecule's rebound velocity −(1−q)/(1+q)·v and the atom's recoil velocity 2q/(1+q)·v satisfy the momentum balance, divided by the atom's mass. -/
theorem first_collision_conserves_momentum (q v : ℝ) (hq : 0 < q) (hv : 0 < v) :
    q * (v + (1 - q) / (1 + q) * v) = 2 * q / (1 + q) * v := by
  field_simp
  ring

/-- With these rebound and recoil velocities, the kinetic energy lost by the molecule equals that gained by the atom, both divided by half the atom's mass. -/
theorem first_collision_conserves_kinetic_energy (q v : ℝ) (hq : 0 < q) (hv : 0 < v) :
    q * (v ^ 2 - ((1 - q) / (1 + q) * v) ^ 2) = (2 * q / (1 + q) * v) ^ 2 := by
  field_simp
  ring

/-- The incident energy minus the Baule energy transfer 4q/(1+q)²·(En + Dw) equals (((1+q)² − 4q)·En − 4q·Dw)/(1+q)². -/
theorem final_energy_over_common_denominator (q En Dw : ℝ) (hq : 0 < q) (hEn : 0 < En) (hDw : 0 < Dw) :
    En - 4 * q / (1 + q) ^ 2 * (En + Dw) = (((1 + q) ^ 2 - 4 * q) * En - 4 * q * Dw) / (1 + q) ^ 2 := by
  field_simp
  ring

/-- For q ≠ 1, the incident energy minus the Baule energy transfer equals ((1−q)/(1+q))² times the difference between the incident energy and the critical energy 4q·Dw/(1−q)². -/
theorem final_energy_proportional_to_excess_over_critical_energy (q En Dw : ℝ) (hq : 0 < q) (hEn : 0 < En) (hDw : 0 < Dw) (hne : (1 - q) ^ 2 ≠ 0) :
    En - 4 * q / (1 + q) ^ 2 * (En + Dw) = ((1 - q) / (1 + q)) ^ 2 * (En - 4 * q * Dw / (1 - q) ^ 2) := by
  grind

/-- For q ≠ 1, the molecule's kinetic energy after the rebound minus the well depth equals ((1−q)/(1+q))² times the difference between the incident energy and the critical energy. -/
theorem final_energy_from_rebound_speed (q En Dw ms : ℝ) (hq : 0 < q) (hEn : 0 < En) (hDw : 0 < Dw) (hms : 0 < ms)
    (hne : (1 - q) ^ 2 ≠ 0) :
    ms / 2 * ((1 - q) / (1 + q)) ^ 2 * (2 * (En + Dw) / ms) - Dw = ((1 - q) / (1 + q)) ^ 2 * (En - 4 * q * Dw / (1 - q) ^ 2) := by
  grind

/-- For q ≠ 1, the derivative of the critical energy with respect to the mass ratio q is 4·Dw·(1+q)/(1−q)³. -/
theorem critical_energy_derivative_in_mass_ratio (q Dw : ℝ) (hq : 0 < q) (hDw : 0 < Dw) (hne : (1 - q) ^ 2 ≠ 0) (hne1 : (1 - q) ^ 3 ≠ 0) :
    deriv (fun q ↦ 4 * q * Dw / (1 - q) ^ 2) q = 4 * Dw * (1 + q) / (1 - q) ^ 3 := by
  have hder : HasDerivAt (fun q ↦ 4 * q * Dw / (1 - q) ^ 2) _ q :=
    (((hasDerivAt_id' _).const_mul 4).mul_const Dw).fun_div (((hasDerivAt_id' _).const_sub 1).fun_pow 2) hne
  rw [hder.deriv]
  grind

/-- In a collision with a moving atom, the outgoing velocities w − (1−q)/(1+q)·(u−w) of the molecule and w + 2q/(1+q)·(u−w) of the atom give the same total momentum as the incoming velocities u and w. Momenta are divided by the atom's mass. -/
theorem later_collision_conserves_momentum (q u w : ℝ) (hq : 0 < q) (hu : 0 < u) (hw : 0 < w) :
    q * (w - (1 - q) / (1 + q) * (u - w)) + (w + 2 * q / (1 + q) * (u - w)) = q * u + w := by
  field_simp
  ring

/-- The same outgoing velocities give the same total kinetic energy as the incoming velocities u and w. Energies are divided by half the atom's mass. -/
theorem later_collision_conserves_kinetic_energy (q u w : ℝ) (hq : 0 < q) (hu : 0 < u) (hw : 0 < w) :
    q * (w - (1 - q) / (1 + q) * (u - w)) ^ 2 + (w + 2 * q / (1 + q) * (u - w)) ^ 2 = q * u ^ 2 + w ^ 2 := by
  field_simp
  ring

/-- When the atom's velocity changes from w to w + 2q/(1+q)·(u−w), its kinetic energy changes by 2·ms·(u−w)·(w + q·u)/(1+q)². -/
theorem atom_energy_gain_in_later_collision (q ms u w : ℝ) (hq : 0 < q) (hms : 0 < ms) (hu : 0 < u) (hw : 0 < w) :
    ms / q / 2 * ((w + 2 * q / (1 + q) * (u - w)) ^ 2 - w ^ 2) = 2 * ms * (u - w) * (w + q * u) / (1 + q) ^ 2 := by
  field_simp
  ring

/-- Half the reduced mass of molecule and atom times the squared incident speed 2·En/ms equals En/(1+q). -/
theorem relative_kinetic_energy_of_incident_pair (q En ms : ℝ) (hq : 0 < q) (hEn : 0 < En) (hms : 0 < ms) :
    ms * (ms / q) / (ms + ms / q) / 2 * (2 * En / ms) = En / (1 + q) := by
  field_simp
  ring

/-- The time derivative of 2a·ln cosh(v·t/(2a)), the separation in the soft collision measured from its value at closest approach, is v·tanh(v·t/(2a)). -/
theorem soft_repulsion_separation_rate (v a t : ℝ) (hv : 0 < v) (ha : 0 < a) :
    deriv (fun t ↦ 2 * a * log (cosh (v * t / (2 * a)))) t = v * tanh (v * t / (2 * a)) := by
  have hder : HasDerivAt (fun t ↦ 2 * a * log (cosh (v * t / (2 * a)))) _ t :=
    ((((hasDerivAt_id' _).const_mul v).div_const (2 * a)).cosh.log (by positivity)).const_mul (2 * a)
  rw [hder.deriv]
  rw [Real.tanh_eq_sinh_div_cosh]
  field_simp

end BauleCriticalEnergyForTrappingA
